import Mathlib

/-!
# Partitioning of Ge at a growing SiGe interface

A SiGe melt solidifies at constant velocity V. Both phases have the same atomic density, and every site holds Ge or Si. Nothing diffuses in the solid, and the interface layer keeps a steady composition. Atoms cross the interface by growth and by Ge–Si swaps between the two sides, whose occupations are uncorrelated. The swap taking Ge from solid to liquid has the rate constant V_D, a velocity, and the reverse swap has q·V_D; V_D and q are independent of composition and velocity.

The symbols are w = V/V_D, the ratio q of the swap rate constants, the atomic fractions of Ge at the interface, c in the liquid and ss in the solid, and the partition coefficient ks = ss/c. The model gives ks = (w + q)/(w + 1 − (1 − q)·c).
-/

open Real

namespace PartitioningOfGeAtAGrowing

/-- With the model's partition coefficient, the Ge fraction of the solid satisfies the interface balance. The Ge brought in by growth minus the Ge kept in the solid equals the net Ge returned to the liquid by swaps. -/
theorem partition_coefficient_satisfies_interface_balance (w q c ks ss : ℝ) (hw : 0 < w) (hq : 0 < q) (hc : 0 < c) (hne : w + 1 - (1 - q) * c ≠ 0)
    (eks : ks = (w + q) / (w + 1 - (1 - q) * c)) (ess : ss = c * ks) :
    w * (c - ss) = ss * (1 - c) - q * c * (1 - ss) := by
  subst ess eks
  grind

/-- At zero growth velocity, the Ge-to-Si ratio in the solid divided by that in the liquid equals the ratio q of the swap rate constants. -/
theorem exchange_ratio_at_zero_velocity (q c : ℝ) (hq : 0 < q) (hc : 0 < c)
    (hne : c * (1 - c * ((0 + q) / (0 + 1 - (1 - q) * c))) ≠ 0)
    (hne1 : 0 + 1 - (1 - q) * c ≠ 0) :
    c * ((0 + q) / (0 + 1 - (1 - q) * c)) * (1 - c) / (c * (1 - c * ((0 + q) / (0 + 1 - (1 - q) * c)))) = q := by
  grind

/-- For a melt of pure Ge, the partition coefficient is 1. -/
theorem partition_coefficient_eq_one_for_pure_ge_melt (w q : ℝ) (hw : 0 < w) (hq : 0 < q) (hne : w + 1 - (1 - q) * 1 ≠ 0) :
    (w + q) / (w + 1 - (1 - q) * 1) = 1 := by
  grind

/-- The Si fraction of the solid is the Si fraction of the liquid times (1 + w)/(w + 1 − (1 − q)·c). -/
theorem si_fraction_in_solid (w q c ks ss : ℝ) (hw : 0 < w) (hq : 0 < q) (hc : 0 < c) (hne : w + 1 - (1 - q) * c ≠ 0)
    (eks : ks = (w + q) / (w + 1 - (1 - q) * c)) (ess : ss = c * ks) :
    1 - ss = (1 - c) * (1 + w) / (w + 1 - (1 - q) * c) := by
  subst ess eks
  grind

/-- The partition coefficient of the dilute law, (w + q)/(w + 1), divided by the one at Ge fraction c in the liquid, equals 1 − (1 − q)·c/(1 + w). -/
theorem dilute_partition_coefficient_relative_to_full (w q c ks : ℝ) (hw : 0 < w) (hq : 0 < q) (hc : 0 < c) (hne : w + 1 - (1 - q) * c ≠ 0)
    (hne1 : ks ≠ 0) (eks : ks = (w + q) / (w + 1 - (1 - q) * c)) :
    (w + q) / (w + 1) / ks = 1 - (1 - q) * c / (1 + w) := by
  subst eks
  field_simp
  ring

end PartitioningOfGeAtAGrowing
